import Mathlib

/-!
# Anisotropic mobility in a silicon transistor channel with tilted grain boundaries

A transistor channel in directionally solidified silicon occupies 0 ≤ x ≤ Ls, 0 ≤ y ≤ Ws, with equipotential contacts at x = 0, Ls and insulating edges. It is a homogeneous, linearly conducting sheet with uniform mobile charge density Q, mobility p along the parallel grain boundaries and mobility t across them. The boundaries make angle th with the x axis; cs = cos th, sn = sin th. The mobility tensor has components Mxx = p·cs² + t·sn², Myy = p·sn² + t·cs², Mxy = (p − t)·sn·cs, and gm = √(p·t). The functions fw and fn are separated potential modes of index k for wide and narrow channels respectively; en is the exponential factor of fn. The symbols u, v are the x and y components of the electric field or of the sheet current.
-/

open Real

namespace AnisotropicMobilityInASiliconTransistor

/-- The wide-channel mode fw = sin(kπx/Ls)·exp(−kπ(Mxx·y − Mxy·x)/(gm·Ls)) has y derivative −k·fw/ℓw at fixed x, where the decay length is ℓw = gm·Ls/(π·Mxx). -/
theorem wide_channel_mode_decay_rate (p t Ls x y th k cs sn Mxx Mxy gm fw : ℝ) (hp : 0 < p) (ht : 0 < t) (hLs : 0 < Ls)
    (hx : 0 < x) (hy : 0 < y) (hk : 0 < k) (hne : gm * Ls / (π * Mxx) ≠ 0)
    (hne1 : π * Mxx ≠ 0) (ecs : cs = cos th) (esn : sn = sin th)
    (eMxx : Mxx = p * cs ^ 2 + t * sn ^ 2) (eMxy : Mxy = (p - t) * sn * cs)
    (egm : gm = √(p * t))
    (efw : fw = sin (k * π * x / Ls) * exp ((-k) * π * (Mxx * y - Mxy * x) / (gm * Ls))) :
    deriv (fun y ↦ sin (k * π * x / Ls) * exp ((-k) * π * ((p * (cos th) ^ 2 + t * (sin th) ^ 2) * y - (p - t) * sin th * cos th * x) / (√(p * t) * Ls))) y = (-k) * fw / (gm * Ls / (π * Mxx)) := by
  subst efw egm eMxy eMxx esn ecs
  have hder : HasDerivAt (fun y ↦ sin (k * π * x / Ls) * exp ((-k) * π * ((p * (cos th) ^ 2 + t * (sin th) ^ 2) * y - (p - t) * sin th * cos th * x) / (√(p * t) * Ls))) _ y :=
    (((((hasDerivAt_id' _).const_mul (p * (cos th) ^ 2 + t * (sin th) ^ 2)).sub_const ((p - t) * sin th * cos th * x)).const_mul ((-k) * π)).div_const (√(p * t) * Ls)).exp.const_mul (sin (k * π * x / Ls))
  rw [hder.deriv]
  field_simp

/-- The sheared coordinate η = (Mxx·y − Mxy·x)/gm has the same value at the corner (0, Ws) as at the point (Ls, Ws + Mxy·Ls/Mxx). -/
theorem wide_channel_coordinate_equal_at_shifted_point (p t Ls Ws th cs sn Mxx Mxy : ℝ) (hp : 0 < p) (ht : 0 < t) (hLs : 0 < Ls) (hWs : 0 < Ws)
    (hne : Mxx ≠ 0) (ecs : cs = cos th) (esn : sn = sin th)
    (eMxx : Mxx = p * cs ^ 2 + t * sn ^ 2) (eMxy : Mxy = (p - t) * sn * cs) :
    ((p * (cos th) ^ 2 + t * (sin th) ^ 2) * (Mxy * Ls / Mxx + Ws) - (p - t) * sin th * cos th * Ls) / √(p * t) = ((p * (cos th) ^ 2 + t * (sin th) ^ 2) * Ws - (p - t) * sin th * cos th * 0) / √(p * t) := by
  subst eMxy eMxx esn ecs
  field_simp
  ring

/-- The narrow-channel mode fn = cos(kπy/Ws)·exp(−kπ(Myy·x − Mxy·y)/(gm·Ws)) has x derivative −k·fn/ℓn at fixed y, where the decay length is ℓn = gm·Ws/(π·Myy). -/
theorem narrow_channel_mode_decay_rate (p t Ws x y th k cs sn Myy Mxy gm en fn : ℝ) (hp : 0 < p) (ht : 0 < t) (hWs : 0 < Ws)
    (hx : 0 < x) (hy : 0 < y) (hk : 0 < k) (hne : gm * Ws / (π * Myy) ≠ 0)
    (hne1 : π * Myy ≠ 0) (ecs : cs = cos th) (esn : sn = sin th)
    (eMyy : Myy = p * sn ^ 2 + t * cs ^ 2) (eMxy : Mxy = (p - t) * sn * cs)
    (egm : gm = √(p * t)) (een : en = exp ((-k) * π * (Myy * x - Mxy * y) / (gm * Ws)))
    (efn : fn = cos (k * π * y / Ws) * en) :
    deriv (fun x ↦ cos (k * π * y / Ws) * exp ((-k) * π * ((p * (sin th) ^ 2 + t * (cos th) ^ 2) * x - (p - t) * sin th * cos th * y) / (√(p * t) * Ws))) x = (-k) * fn / (gm * Ws / (π * Myy)) := by
  subst efn een egm eMxy eMyy esn ecs
  have hder : HasDerivAt (fun x ↦ cos (k * π * y / Ws) * exp ((-k) * π * ((p * (sin th) ^ 2 + t * (cos th) ^ 2) * x - (p - t) * sin th * cos th * y) / (√(p * t) * Ws))) _ x :=
    (((((hasDerivAt_id' _).const_mul (p * (sin th) ^ 2 + t * (cos th) ^ 2)).sub_const ((p - t) * sin th * cos th * y)).const_mul ((-k) * π)).div_const (√(p * t) * Ws)).exp.const_mul (cos (k * π * y / Ws))
  rw [hder.deriv]
  field_simp

/-- The sheared coordinate ξ′ = (Myy·x − Mxy·y)/gm has the same value at the corner (Ls, 0) as at the point (Ls + Mxy·Ws/Myy, Ws). -/
theorem narrow_channel_coordinate_equal_at_shifted_point (p t Ls Ws th cs sn Mxy Myy : ℝ) (hp : 0 < p) (ht : 0 < t) (hLs : 0 < Ls) (hWs : 0 < Ws)
    (hne : Myy ≠ 0) (ecs : cs = cos th) (esn : sn = sin th) (eMxy : Mxy = (p - t) * sn * cs)
    (eMyy : Myy = p * sn ^ 2 + t * cs ^ 2) :
    ((p * (sin th) ^ 2 + t * (cos th) ^ 2) * (Mxy * Ws / Myy + Ls) - (p - t) * sin th * cos th * Ws) / √(p * t) = ((p * (sin th) ^ 2 + t * (cos th) ^ 2) * Ls - (p - t) * sin th * cos th * 0) / √(p * t) := by
  subst eMyy eMxy esn ecs
  field_simp
  ring

/-- For an electric field (u, v) with components Ep along and Et across the boundaries, p·Ep² + t·Et², the Joule power per unit area divided by Q, equals Mxx·u² + 2·Mxy·u·v + Myy·v². -/
theorem joule_power_in_cartesian_field_components (p t th u v cs sn Mxx Mxy Myy : ℝ) (hp : 0 < p) (ht : 0 < t) (ecs : cs = cos th)
    (esn : sn = sin th) (eMxx : Mxx = p * cs ^ 2 + t * sn ^ 2)
    (eMxy : Mxy = (p - t) * sn * cs) (eMyy : Myy = p * sn ^ 2 + t * cs ^ 2) :
    p * (cs * u + sn * v) ^ 2 + t * ((-sn) * u + cs * v) ^ 2 = Mxx * u ^ 2 + 2 * Mxy * u * v + Myy * v ^ 2 := by
  subst eMyy eMxy eMxx esn ecs
  ring

/-- For a sheet current (u, v) with components Kp along and Kt across the boundaries, Kp²/p + Kt²/t, which is Q times the Joule power per unit area, equals (Myy·u² − 2·Mxy·u·v + Mxx·v²)/(p·t). -/
theorem joule_power_in_cartesian_current_components (p t th u v cs sn Mxx Mxy Myy : ℝ) (hp : 0 < p) (ht : 0 < t) (ecs : cs = cos th)
    (esn : sn = sin th) (eMxx : Mxx = p * cs ^ 2 + t * sn ^ 2)
    (eMxy : Mxy = (p - t) * sn * cs) (eMyy : Myy = p * sn ^ 2 + t * cs ^ 2) :
    (cs * u + sn * v) ^ 2 / p + ((-sn) * u + cs * v) ^ 2 / t = (Myy * u ^ 2 - 2 * Mxy * u * v + Mxx * v ^ 2) / (p * t) := by
  subst eMyy eMxy eMxx esn ecs
  field_simp
  ring

end AnisotropicMobilityInASiliconTransistor
